import Mathlib

/-!
# Scaling and lit steady states of the Yamada model of a laser with saturable absorber

A single-mode laser has gain and absorber sections, with linear gain and absorption, common recovery time tv, and no noise or spontaneous emission. Ng, Nq are the sections' carrier numbers, Ntv, Nav their transparency values, gv, gqv the gain and absorption rates per carrier. Sv is the photon number, tpv the photon lifetime, Rv the pump current (entering only the gain section) divided by the elementary charge.

Gdef, Qdef, Idef are the scaled gain G, absorption Q and intensity I. With s=t/tpv, the Yamada equations are dG/ds=gg·(AA−G−G·I), dQ/ds=gg·(BB−Q−aa·Q·I), dI/ds=(G−Q−1)·I, where gg=tpv/tv, aa=gqv/gv, BB=tpv·gqv·Nav, and AA=tpv·gv·(Rv·tv−Ntv) is the scaled pump.

A lit steady state has intensity xx>0, gain Gsy, absorption Qsy and sustaining pump Asy; psy=1+xx and usy=1+aa·xx are saturation factors. With M its Jacobian, c0s is the constant coefficient of det(λ−M). Ks abbreviates xx/(1+xx)+aa·xx/(1+aa·xx)+(aa+1)·xx/(2+(aa+1)·xx).
-/

open Real

namespace ScalingAndLitSteadyStatesOf

/-- The rate of change of the gain carrier number, multiplied by tpv²·gv, equals the right-hand side of the Yamada gain equation. -/
theorem gain_rate_in_scaled_form (Ng Sv gv tv tpv Ntv Rv Gdef Idef : ℝ) (hNg : 0 < Ng) (hSv : 0 < Sv) (hgv : 0 < gv)
    (htv : 0 < tv) (htpv : 0 < tpv) (hNtv : 0 < Ntv) (hRv : 0 < Rv)
    (eGdef : Gdef = tpv * gv * (Ng - Ntv)) (eIdef : Idef = gv * tv * Sv) :
    tpv ^ 2 * gv * (Rv - Ng / tv - gv * (Ng - Ntv) * Sv) = tpv / tv * (tpv * gv * (Rv * tv - Ntv) - Gdef - Gdef * Idef) := by
  subst eIdef eGdef
  field_simp
  ring

/-- The rate of change of the absorber carrier number, multiplied by −tpv²·gqv, equals the right-hand side of the Yamada absorption equation. -/
theorem absorber_rate_in_scaled_form (Nq Sv gv gqv tv tpv Nav Idef Qdef : ℝ) (hNq : 0 < Nq) (hSv : 0 < Sv) (hgv : 0 < gv)
    (hgqv : 0 < gqv) (htv : 0 < tv) (htpv : 0 < tpv) (hNav : 0 < Nav)
    (eIdef : Idef = gv * tv * Sv) (eQdef : Qdef = tpv * gqv * (Nav - Nq)) :
    (-tpv ^ 2) * gqv * ((-Nq) / tv + gqv * (Nav - Nq) * Sv) = tpv / tv * (tpv * gqv * Nav - Qdef - gqv / gv * Qdef * Idef) := by
  subst eQdef eIdef
  field_simp
  ring

/-- The rate of change of the photon number, multiplied by gv·tv·tpv, equals the scaled net gain Gdef − Qdef − 1 times the scaled intensity. -/
theorem photon_rate_in_scaled_form (Ng Nq Sv gv gqv tv tpv Ntv Nav Gdef Idef Qdef : ℝ) (hNg : 0 < Ng) (hNq : 0 < Nq)
    (hSv : 0 < Sv) (hgv : 0 < gv) (hgqv : 0 < gqv) (htv : 0 < tv) (htpv : 0 < tpv)
    (hNtv : 0 < Ntv) (hNav : 0 < Nav) (eGdef : Gdef = tpv * gv * (Ng - Ntv))
    (eIdef : Idef = gv * tv * Sv) (eQdef : Qdef = tpv * gqv * (Nav - Nq)) :
    gv * tv * tpv * (gv * (Ng - Ntv) - gqv * (Nav - Nq) - 1 / tpv) * Sv = (Gdef - Qdef - 1) * Idef := by
  subst eQdef eIdef eGdef
  field_simp

/-- The pump that sustains a lit state, written in terms of the absorber saturation factor usy, is (usy + aa − 1 + BB + BB·(aa − 1)/usy)/aa. -/
theorem lit_pump_in_terms_of_absorber_saturation (aa BB xx usy Gsy psy Asy : ℝ) (haa : 0 < aa) (hBB : 0 < BB) (hxx : 0 < xx)
    (eusy : usy = 1 + aa * xx) (eGsy : Gsy = 1 + BB / usy) (epsy : psy = 1 + xx)
    (eAsy : Asy = psy * Gsy) :
    Asy = (usy + aa - 1 + BB + BB * (aa - 1) / usy) / aa := by
  subst eAsy epsy eGsy eusy
  field_simp
  ring

/-- The derivative of the sustaining pump with respect to the intensity is 1 − BB·(aa − 1)/usy². -/
theorem slope_of_lit_branch (aa BB xx usy : ℝ) (haa : 0 < aa) (hBB : 0 < BB) (hxx : 0 < xx)
    (eusy : usy = 1 + aa * xx) :
    deriv (fun xx ↦ (1 + xx) * (1 + BB / (1 + aa * xx))) xx = 1 - BB * (aa - 1) / usy ^ 2 := by
  subst eusy
  have hder : HasDerivAt (fun xx ↦ (1 + xx) * (1 + BB / (1 + aa * xx))) _ xx :=
    ((hasDerivAt_id' _).const_add 1).fun_mul (((hasDerivAt_const _ BB).fun_div (((hasDerivAt_id' _).const_mul aa).const_add 1) (by positivity)).const_add 1)
  rw [hder.deriv]
  field_simp
  ring

/-- The sustaining pump minus the applied pump AA, multiplied by usy, equals the quadratic aa·xx² − (aa·AA − aa − 1 − BB)·xx + 1 + BB − AA in the intensity. -/
theorem pump_mismatch_times_saturation_is_quadratic (aa BB AA xx usy Gsy psy Asy : ℝ) (haa : 0 < aa) (hBB : 0 < BB) (hAA : 0 < AA)
    (hxx : 0 < xx) (eusy : usy = 1 + aa * xx) (eGsy : Gsy = 1 + BB / usy)
    (epsy : psy = 1 + xx) (eAsy : Asy = psy * Gsy) :
    (Asy - AA) * usy = aa * xx ^ 2 - (aa * AA - aa - 1 - BB) * xx + 1 + BB - AA := by
  subst eAsy epsy eGsy eusy
  field_simp
  ring

/-- At a lit state, the constant coefficient of the characteristic polynomial, given as gg²·xx·(Gsy·usy − aa·Qsy·psy), equals gg²·xx·usy times the derivative of the sustaining pump with respect to the intensity. -/
theorem constant_coefficient_in_terms_of_branch_slope (aa BB gg xx usy Gsy Qsy psy c0s : ℝ) (haa : 0 < aa) (hBB : 0 < BB) (hgg : 0 < gg)
    (hxx : 0 < xx) (eusy : usy = 1 + aa * xx) (eGsy : Gsy = 1 + BB / usy)
    (eQsy : Qsy = BB / usy) (epsy : psy = 1 + xx)
    (ec0s : c0s = gg ^ 2 * xx * (Gsy * usy - aa * Qsy * psy)) :
    c0s = gg ^ 2 * xx * usy * deriv (fun xx ↦ (1 + xx) * (1 + BB / (1 + aa * xx))) xx := by
  subst ec0s epsy eQsy eGsy eusy
  have hder : HasDerivAt (fun xx ↦ (1 + xx) * (1 + BB / (1 + aa * xx))) _ xx :=
    ((hasDerivAt_id' _).const_add 1).fun_mul (((hasDerivAt_const _ BB).fun_div (((hasDerivAt_id' _).const_mul aa).const_add 1) (by positivity)).const_add 1)
  rw [hder.deriv]
  field_simp
  ring

/-- The logarithmic derivative of xx/((1 + xx)(1 + aa·xx)(2 + (aa + 1)·xx)) with respect to the intensity is (1 − Ks)/xx. This fraction is the factor that multiplies aa·BB − Asy in the value of gg at the Hopf boundary. -/
theorem log_derivative_of_hopf_boundary_factor (aa xx Ks : ℝ) (haa : 0 < aa) (hxx : 0 < xx)
    (eKs : Ks = xx / (1 + xx) + aa * xx / (1 + aa * xx) + (aa + 1) * xx / (2 + (aa + 1) * xx)) :
    deriv (fun xx ↦ log (xx / ((1 + xx) * (1 + aa * xx) * (2 + (aa + 1) * xx)))) xx = (1 - Ks) / xx := by
  subst eKs
  have hder : HasDerivAt (fun xx ↦ log (xx / ((1 + xx) * (1 + aa * xx) * (2 + (aa + 1) * xx)))) _ xx :=
    ((hasDerivAt_id' _).fun_div ((((hasDerivAt_id' _).const_add 1).fun_mul (((hasDerivAt_id' _).const_mul aa).const_add 1)).fun_mul (((hasDerivAt_id' _).const_mul (aa + 1)).const_add 2)) (by positivity)).log (by positivity)
  rw [hder.deriv]
  field_simp

end ScalingAndLitSteadyStatesOf
